import Mathlib

/-!
# SiC oxidation slowed by silicon interstitials: profile, flux and growth-law coefficients

Oxidising SiC emits silicon interstitials into a planar oxide of thickness X; x is the distance from the SiC interface. Silicon leaves the crystal at the rate Rz·(1 − Cint/Cs) per area, where Rz is the uninhibited rate, Cint the interfacial interstitial concentration and Cs its saturation value. A fraction nu becomes interstitials, which diffuse with diffusivity Ds, are oxidised inside the film (diffusion length L) and are perfectly absorbed at x = X. Coefficients are constant and the profile is quasi-steady: C(x) = Cint·sinh((X − x)/L)/sinh(X/L).

With Ns the oxide's number density of bound silicon, v₀ = Rz/Ns and b = nu·Rz·L/(Ds·Cs), the model's growth velocity is v₀/(1 + b·tanh(X/L)). Its growth law in time t, v₀t = X + b·L·ln cosh(X/L), reduces for X ≪ L to X² + AX = Bt, with A = 2L/b and B = 2v₀L/b.
-/

open Real

namespace SicOxidationSlowedBySiliconInterstitials

/-- The interstitial profile Cint·sinh((X − x)/L)/sinh(X/L) takes the value Cint at the interface x = 0. -/
theorem profile_at_interface_eq_interface_concentration (X L Cint : ℝ) (hX : 0 < X) (hL : 0 < L) (hCint : 0 < Cint) :
    Cint * sinh ((X - 0) / L) / sinh (X / L) = Cint := by
  field_simp
  ring

/-- The Fick flux −Ds·dC/dx of the interstitial profile at x > 0 equals (Ds·Cint/L)·cosh((X − x)/L)/sinh(X/L). -/
theorem fick_flux_of_interstitial_profile (x X L Ds Cint : ℝ) (hx : 0 < x) (hX : 0 < X) (hL : 0 < L) (hDs : 0 < Ds)
    (hCint : 0 < Cint) :
    (-Ds) * deriv (fun x ↦ Cint * sinh ((X - x) / L) / sinh (X / L)) x = Ds * Cint / L * cosh ((X - x) / L) / sinh (X / L) := by
  have hder : HasDerivAt (fun x ↦ Cint * sinh ((X - x) / L) / sinh (X / L)) _ x :=
    ((((hasDerivAt_id' _).const_sub X).div_const L).sinh.const_mul Cint).div_const (sinh (X / L))
  rw [hder.deriv]
  ring

/-- The right side of the growth law, X + b·L·ln cosh(X/L), has the derivative 1 + b·tanh(X/L) with respect to the thickness X. -/
theorem growth_law_derivative_in_thickness (X L b : ℝ) (hX : 0 < X) (hL : 0 < L) (hb : 0 < b) :
    deriv (fun X ↦ X + b * L * log (cosh (X / L))) X = 1 + b * tanh (X / L) := by
  have hder : HasDerivAt (fun X ↦ X + b * L * log (cosh (X / L))) _ X :=
    (hasDerivAt_id' _).fun_add ((((hasDerivAt_id' _).div_const L).cosh.log (by positivity)).const_mul (b * L))
  rw [hder.deriv]
  rw [Real.tanh_eq_sinh_div_cosh]
  field_simp

end SicOxidationSlowedBySiliconInterstitials
